import Mathlib

/-!
# Heat of formation of an equiatomic transition-metal alloy with rectangular d bands

Elements A and B form an equiatomic alloy on a common lattice with equal hopping. The heat of formation per atom is the change in d-band energy, with rectangular densities of states that keep the mean energy and second moment. Atomic d levels are unchanged by alloying.

wd is the band width of both elements. nn is the number of d electrons per atom of B minus that of A. rr is −(d level of B minus d level of A)/nn. With N the mean number of d electrons per atom, pp = N(10 − N) and gg = pp/20.

If gg² > nn²/48, the largest heat of formation over all level differences is wd·(gg − nn²/80 − √(gg² − nn²/48)).
-/

open Real

namespace HeatOfFormationOfAnEquiatomic

/-- The heat of formation to second order, divided by the squared difference in d-electron number, equals 3·rr²/(40·wd) times the amount by which the threshold 50/3 − (wd/rr − 10)²/6 exceeds pp. -/
theorem second_order_heat_of_formation_factored (wd rr pp : ℝ) (hwd : 0 < wd) (hrr : 0 < rr) (hpp : 0 < pp) :
    (-wd) / 80 + rr / 4 - 3 * pp * rr ^ 2 / (40 * wd) = 3 * rr ^ 2 / (40 * wd) * (50 / 3 - (wd / rr - 10) ^ 2 / 6 - pp) := by
  field_simp
  ring

/-- The threshold for pp, written as 10·wd/(3·rr) − wd²/(6·rr²), equals 50/3 minus one sixth of the square of wd/rr − 10. -/
theorem filling_threshold_eq_completed_square (wd rr : ℝ) (hwd : 0 < wd) (hrr : 0 < rr) :
    10 * wd / (3 * rr) - wd ^ 2 / (6 * rr ^ 2) = 50 / 3 - (wd / rr - 10) ^ 2 / 6 := by
  ring

/-- The square of the root term in the largest heat of formation, gg² − nn²/48, minus the square of gg − nn²/80 equals nn²/40 times (gg − 5/6 − nn²/160). -/
theorem max_heat_of_formation_difference_of_squares (nn gg : ℝ) (hgg : 0 < gg) :
    gg ^ 2 - nn ^ 2 / 48 - (gg - nn ^ 2 / 80) ^ 2 = nn ^ 2 / 40 * (gg - 5 / 6 - nn ^ 2 / 160) := by
  ring

end HeatOfFormationOfAnEquiatomic
